import Mathlib

/-!
# The Jastrow exponent of one density wave in a two-dimensional electron gas

Ns electrons at density ns fill a periodic square of area Ω = Ns/ns, in effective atomic units. The trial function is a Slater determinant times the Jastrow factor exp[−Σ_{i<j} u(rᵢ−rⱼ)], with u(r) = Ω⁻¹ Σ_{k≠0} u_k exp(ik·r); us is the coefficient u_k of one wave pair ±k. Ns, ns and us are positive reals.

Density waves are assumed independent, Gaussian and decoupled from the determinant. The model's structure factor S = 1/(1 + 2·ns·us) is taken as given. One pair multiplies the one-body density matrix by exp[−λ(1 − cos k·r)], where λ = (1 − S)²/(2·Ns·S) comes from the overlap of two displaced Gaussians. The general formula for this factor is exp[−Ω⁻¹ Σ_{k≠0} s_k(1 − cos k·r)], with summand s_k = us·(1 − S) − ns·us²·S. The theorems are algebraic identities with Ω, S, λ and s_k written out.
-/

open Real

namespace TheJastrowExponentOfOneDensity

/-- With S = 1/(1 + 2·ns·us), half the area Ω = Ns/ns times the single-pair exponent λ = (1 − S)²/(2·Ns·S) equals the summand s_k = us·(1 − S) − ns·us²·S. -/
theorem half_area_times_overlap_exponent_eq_summand (Ns ns us : ℝ) (hNs : 0 < Ns) (hns : 0 < ns) (hus : 0 < us) :
    Ns / ns / 2 * (1 - 1 / (1 + 2 * ns * us)) ^ 2 * (1 + 2 * ns * us) / (2 * Ns) = us * (1 - 1 / (1 + 2 * ns * us)) - ns * us ^ 2 / (1 + 2 * ns * us) := by
  field_simp
  ring

/-- For the structure factor S = 1/(1 + 2·ns·us), the summand s_k = us·(1 − S) − ns·us²·S equals (us/2)·(1 − S). -/
theorem summand_eq_half_jastrow_coefficient_times_one_sub_structure_factor (ns us : ℝ) (hns : 0 < ns) (hus : 0 < us) :
    us * (1 - 1 / (1 + 2 * ns * us)) - ns * us ^ 2 / (1 + 2 * ns * us) = us / 2 * (1 - 1 / (1 + 2 * ns * us)) := by
  field_simp
  ring

/-- For the structure factor S = 1/(1 + 2·ns·us), the summand s_k equals half the Jastrow coefficient, us/2, minus (1 − S)/(4·ns). -/
theorem summand_eq_half_jastrow_coefficient_sub_correction (ns us : ℝ) (hns : 0 < ns) (hus : 0 < us) :
    us * (1 - 1 / (1 + 2 * ns * us)) - ns * us ^ 2 / (1 + 2 * ns * us) = us / 2 - (1 - 1 / (1 + 2 * ns * us)) / (4 * ns) := by
  field_simp
  ring

end TheJastrowExponentOfOneDensity
